import Mathlib

/-!
# Image-force gradient on a point charge and reduced mass of a diatomic stretch

The setting is a vibration normal to a flat substrate with vacuum above it, treated electrostatically in Gaussian units.

The first theorem concerns a bare point charge q, not a dipole, at height d + x, where d is the reference height and x the upward displacement. Its image charge is −bq, with b = (ε − 1)/(ε + 1) and ε the substrate's dielectric function. Here b is taken real and independent of frequency. Charge and image are 2(d + x) apart, so the force along the upward normal is −bq²/(4(d + x)²).

The second theorem concerns the stretch of a diatomic molecule, such as CO, with atomic masses m1 and m2. With the centre of mass at rest, the atoms move in opposite directions by the fractions m2/(m1 + m2) and m1/(m1 + m2) of the bond elongation, respectively.
-/

open Real

namespace ImageForceGradientOnAPoint

/-- For positive d, b and q, the image force −bq²/(4(d + x)²) on a bare charge has the derivative bq²/(2d³) with respect to the displacement x at x = 0. -/
theorem bare_charge_image_force_derivative (d b q : ℝ) (hd : 0 < d) (hb : 0 < b) (hq : 0 < q) (hne : 4 * (d + 0) ^ 2 ≠ 0) :
    deriv (fun x ↦ (-b) * q ^ 2 / (4 * (d + x) ^ 2)) 0 = b * q ^ 2 / (2 * d ^ 3) := by
  have hder : HasDerivAt (fun x ↦ (-b) * q ^ 2 / (4 * (d + x) ^ 2)) _ 0 :=
    (hasDerivAt_const _ ((-b) * q ^ 2)).fun_div ((((hasDerivAt_id' _).const_add d).fun_pow 2).const_mul 4) (by positivity)
  rw [hder.deriv]
  field_simp
  ring

/-- For positive atomic masses m1 and m2, the sum of each mass times the square of its fraction of the bond elongation equals the reduced mass m1·m2/(m1 + m2). -/
theorem stretch_inertia_eq_reduced_mass (m1 m2 : ℝ) (hm1 : 0 < m1) (hm2 : 0 < m2) :
    m1 * (m2 / (m1 + m2)) ^ 2 + m2 * (m1 / (m1 + m2)) ^ 2 = m1 * m2 / (m1 + m2) := by
  field_simp
  ring

end ImageForceGradientOnAPoint
